import Mathlib

/-!
# Thickness of a boron-rich layer between boron glass and silicon

A planar boron-rich layer of thickness w and fixed boron density N lies between an inexhaustible boron glass and silicon at constant temperature. The glass supplies the flux G/w, with constant permeability G. The semi-infinite silicon, initially boron-free, has constant diffusivity D. Its face, treated as fixed, stays at the saturation concentration Cₛ, so it removes the flux S/√t at time t, with S = Cₛ√(D/π). The boron balance is N dw/dt = G/w − S/√t.

In the theorems, r is √t, aa is the positive root of Nz²/2 + Sz = G, and bb is minus its negative root. Thus aa·r is the thickness of a layer starting from zero. Since aa·bb = 2G/N and bb − aa = 2S/N, the balance becomes dw/dr = aa·bb·r/w − (bb − aa). The theorems are algebraic identities for this right side, with aa, bb, r and w positive.
-/

open Real

namespace ThicknessOfABoronRichLayer

/-- The expression for dw/dr minus aa, which is the rate of change of w − aa·r with r, equals −bb/w times w − aa·r. -/
theorem growth_rate_sub_parabolic_coefficient_factors (aa bb r w : ℝ) (haa : 0 < aa) (hbb : 0 < bb) (hr : 0 < r) (hw : 0 < w) :
    aa * bb * r / w - (bb - aa) - aa = (-bb) * (w - aa * r) / w := by
  field_simp
  ring

/-- The expression for dw/dr plus bb, which is the rate of change of w + bb·r with r, equals aa/w times w + bb·r. -/
theorem growth_rate_sub_negative_root_factors (aa bb r w : ℝ) (haa : 0 < aa) (hbb : 0 < bb) (hr : 0 < r) (hw : 0 < w) :
    aa * bb * r / w - (bb - aa) + bb = aa * (w + bb * r) / w := by
  field_simp
  ring

end ThicknessOfABoronRichLayer
